import Mathlib

/-!
# Flat-band voltage of capacitors with a terraced SiO₂ interlayer

A poly-Si/HfO₂/SiO₂/Si capacitor has an SiO₂ interlayer of thickness a and permittivity eo. The dielectrics are linear and have no bulk charge. Fixed sheets of signed charge per area lie at the silicon surface (q1) and between the dielectrics (q2). The effective work-function difference ph, in volts, is the flat-band voltage when the dielectrics are free of field; dl is a voltage added to it.

The HfO₂ has the equivalent thickness h1 in series A and h2 in series B, which is its thickness times eo divided by its own permittivity. With h1, the flat-band voltage is ph − (q1·(a + h1) + q2·h1)/eo. Plotted against a, it is a straight line of slope −q1/eo. The intercepts of these lines at a = 0 are iA for series A and iB for series B.
-/

open Real

namespace FlatBandVoltageOfCapacitorsWith

/-- The flat-band voltage stays the same when the effective work-function difference changes by dl and the charge per area between the dielectrics changes by eo·dl/h1. -/
theorem flat_band_voltage_unchanged_by_compensating_shifts (q1 q2 ph dl eo a h1 : ℝ) (heo : 0 < eo) (ha : 0 < a) (hh1 : 0 < h1) :
    ph + dl - (q1 * (a + h1) + (q2 + eo * dl / h1) * h1) / eo = ph - (q1 * (a + h1) + q2 * h1) / eo := by
  field_simp
  ring

/-- The intercepts of two series with different equivalent HfO₂ thicknesses give the effective work-function difference as (h2·iA − h1·iB)/(h2 − h1). -/
theorem work_function_difference_from_two_intercepts (q1 q2 ph eo h1 h2 iA iB : ℝ) (heo : 0 < eo) (hh1 : 0 < h1) (hh2 : 0 < h2)
    (hne : h2 - h1 ≠ 0) (eiA : iA = ph - (q1 + q2) * h1 / eo)
    (eiB : iB = ph - (q1 + q2) * h2 / eo) :
    (h2 * iA - h1 * iB) / (h2 - h1) = ph := by
  subst eiB eiA
  field_simp
  ring

/-- The charge per area between the dielectrics is eo times the difference of two slopes: that of the flat-band voltage against the SiO₂ thickness, minus that of the intercepts against the equivalent HfO₂ thickness. -/
theorem charge_between_dielectrics_from_slopes (q1 q2 ph eo h1 h2 iA iB : ℝ) (heo : 0 < eo) (hh1 : 0 < h1) (hh2 : 0 < h2)
    (hne : h2 - h1 ≠ 0) (eiA : iA = ph - (q1 + q2) * h1 / eo)
    (eiB : iB = ph - (q1 + q2) * h2 / eo) :
    eo * ((-q1) / eo - (iB - iA) / (h2 - h1)) = q2 := by
  subst eiB eiA
  field_simp
  ring

end FlatBandVoltageOfCapacitorsWith
